import Mathlib

/-!
# Capillary filling of a blind pore with trapped gas

A wetting liquid enters a straight cylindrical pore, closed at its far end, and traps an ideal gas. Capillary pressure compresses the gas at constant temperature; the gas then dissolves and diffuses through the liquid plug to the bath, which is saturated with the gas at the bath pressure. Diffusion is treated as quasi-steady, and viscous pressure loss is neglected.

The pore has radius a, and x is the depth of the meniscus below the mouth. The symbol g is the surface tension times the cosine of the contact angle, so wetting the wall down to x lowers the surface energy by 2π·a·g·x. The absolute bath pressure at the mouth is pz, and the capillary pressure is pq. With pq, the pore depth, the diffusion coefficient and the solubility fixed, the time from the end of compression to complete filling is proportional to pz·(pz + 2·pq)/(pz + pq).
-/

open Real

namespace CapillaryFillingOfABlindPore

/-- The surface energy released per unit advance of the meniscus, divided by the cross-sectional area of the pore, equals 2g/a. This quotient is the capillary pressure. -/
theorem capillary_pressure_from_wetting_energy (x a g : ℝ) (hx : 0 < x) (ha : 0 < a) (hg : 0 < g) :
    deriv (fun x ↦ 2 * π * a * g * x) x / (π * a ^ 2) = 2 * g / a := by
  have hder : HasDerivAt (fun x ↦ 2 * π * a * g * x) _ x :=
    (hasDerivAt_id' _).const_mul (2 * π * a * g)
  rw [hder.deriv]
  field_simp

/-- The derivative of the filling-time factor pz·(pz + 2·pq)/(pz + pq) with respect to the bath pressure pz, at constant capillary pressure pq, is 1 + pq²/(pz + pq)². -/
theorem deriv_filling_time_factor_wrt_bath_pressure (pz pq : ℝ) (hpz : 0 < pz) (hpq : 0 < pq) :
    deriv (fun pz ↦ pz * (pz + 2 * pq) / (pz + pq)) pz = 1 + pq ^ 2 / (pz + pq) ^ 2 := by
  have hder : HasDerivAt (fun pz ↦ pz * (pz + 2 * pq) / (pz + pq)) _ pz :=
    ((hasDerivAt_id' _).fun_mul ((hasDerivAt_id' _).add_const (2 * pq))).fun_div ((hasDerivAt_id' _).add_const pq) (by positivity)
  rw [hder.deriv]
  field_simp
  ring

end CapillaryFillingOfABlindPore
